import Mathlib

/-!
# Sulfur vacancies of a dichalcogenide surface in H₂ and H₂S

Each sulfur site of a dichalcogenide surface is either occupied or vacant, independently of its neighbours. The reaction S(site) + H₂ ⇌ V(site) + H₂S is in equilibrium with a large ideal-gas reservoir. The mean fraction of vacant sites is then z/(1 + z), where z = kk·q is the product of the equilibrium constant kk and the partial-pressure ratio q = p(H₂)/p(H₂S). This formula is taken as given. In a gas of H₂ and H₂S alone, w is the mole fraction of H₂S, so that q = (1 − w)/w. For the temperature dependence, t = k_B·T is the thermal energy, hh the standard reaction enthalpy per site and ss the standard reaction entropy per site divided by k_B. Both hh and ss are positive and held constant, and the equilibrium constant is written as exp(−(hh − t·ss)/t).
-/

open Real

namespace SulfurVacanciesOfADichalcogenideSurface

/-- In a gas of H₂ and H₂S alone, the vacancy fraction at the gas ratio (1 − w)/w equals kk·(1 − w)/(w + kk·(1 − w)). -/
theorem vacancy_fraction_of_binary_feed (w kk : ℝ) (hw : 0 < w) (hkk : 0 < kk) (hne : 1 + kk * ((1 - w) / w) ≠ 0)
    (hne1 : w + kk * (1 - w) ≠ 0) :
    kk * ((1 - w) / w) / (1 + kk * ((1 - w) / w)) = kk * (1 - w) / (w + kk * (1 - w)) := by
  field_simp

/-- The derivative of the vacancy fraction with respect to z, multiplied by z, equals the vacant fraction times the occupied fraction. -/
theorem vacancy_fraction_log_sensitivity (z : ℝ) (hz : 0 < z) :
    z * deriv (fun z ↦ z / (1 + z)) z = z / (1 + z) * (1 - z / (1 + z)) := by
  have hder : HasDerivAt (fun z ↦ z / (1 + z)) _ z :=
    (hasDerivAt_id' _).fun_div ((hasDerivAt_id' _).const_add 1) (by positivity)
  rw [hder.deriv]
  field_simp

/-- The linear estimate z of the vacancy fraction exceeds the full value z/(1 + z) by a relative amount of exactly z. -/
theorem linear_estimate_relative_excess (z : ℝ) (hz : 0 < z) :
    (z - z / (1 + z)) / (z / (1 + z)) = z := by
  field_simp
  ring

/-- At a fixed gas ratio, the derivative of the vacancy fraction with respect to the thermal energy t equals z/(1 + z)² times hh/t², where z = q·exp(−(hh − t·ss)/t). -/
theorem vacancy_fraction_deriv_thermal_energy (t hh ss q : ℝ) (ht : 0 < t) (hhh : 0 < hh) (hss : 0 < ss) (hq : 0 < q) :
    deriv (fun t ↦ q * exp ((-(hh - t * ss)) / t) / (1 + q * exp ((-(hh - t * ss)) / t))) t = q * exp ((-(hh - t * ss)) / t) / (1 + q * exp ((-(hh - t * ss)) / t)) ^ 2 * hh / t ^ 2 := by
  have hder : HasDerivAt (fun t ↦ q * exp ((-(hh - t * ss)) / t) / (1 + q * exp ((-(hh - t * ss)) / t))) _ t :=
    (((((hasDerivAt_id' _).mul_const ss).const_sub hh).fun_neg.fun_div (hasDerivAt_id' _) (by positivity)).exp.const_mul q).fun_div ((((((hasDerivAt_id' _).mul_const ss).const_sub hh).fun_neg.fun_div (hasDerivAt_id' _) (by positivity)).exp.const_mul q).const_add 1) (by positivity)
  rw [hder.deriv]
  ring

end SulfurVacanciesOfADichalcogenideSurface
